import Mathlib

/-!
# Thickness strain and first-order stress of a film that densifies on a rigid substrate

A homogeneous isotropic film, bonded stress-free to a rigid substrate, loses a fraction μ of its mass while its stress-free density rises by a fraction δ. Assume small isotropic shrinkage, stress linear in logarithmic elastic strain, constant Young's modulus E and Poisson's ratio v, no flow or cracking, and equal initial and final temperatures. Away from edges, bonding imposes the in-plane elastic strain s = (1/3) ln[(1 + δ)/(1 − μ)]. With zero normal stress, the equibiaxial tensile stress is σ = Ms, where M = E/(1 − v). The logarithmic thickness strain is ε = −s − 2vσ/E.

For the first-order expansion, put δ = a·x and μ = b·x, where x scales both changes together, a = dδ/dx and b = dμ/dx. Then log((1 + a·x)/(1 − b·x)), with log the natural logarithm, equals 3s = 3σ/M.
-/

open Real

namespace ThicknessStrainAndFirstOrderStress

/-- For Poisson's ratio v > 0 with v ≠ 1, the shrinkage contribution −1 and the Poisson contribution −2v/(1 − v) to the thickness strain per unit s add up to −(1 + v)/(1 − v). -/
theorem thickness_strain_coefficient (v : ℝ) (hv : 0 < v) (hne : 1 - v ≠ 0) :
    (-1) - 2 * v / (1 - v) = (-(1 + v)) / (1 - v) := by
  field_simp
  ring

/-- For densification δ = a·x and mass loss μ = b·x with a, b > 0, the scaled stress 3σ/M = ln[(1 + a·x)/(1 − b·x)] has derivative a + b with respect to x at x = 0. -/
theorem densification_and_mass_loss_add_to_first_order (a b : ℝ) (ha : 0 < a) (hb : 0 < b) (hne : 1 - b * 0 ≠ 0) :
    deriv (fun x ↦ log ((1 + a * x) / (1 - b * x))) 0 = a + b := by
  have hder : HasDerivAt (fun x ↦ log ((1 + a * x) / (1 - b * x))) _ 0 :=
    ((((hasDerivAt_id' _).const_mul a).const_add 1).fun_div (((hasDerivAt_id' _).const_mul b).const_sub 1) (by positivity)).log (by positivity)
  rw [hder.deriv]
  ring

end ThicknessStrainAndFirstOrderStress
